import Mathlib

/-!
# Surface hydrogen coverage in pulsed silicon and germanium hydride epitaxy

A silicon or germanium film grows from hydride doses separated by precursor-free intervals of length t. Each dose leaves the hydrogen coverage θ (H atoms per surface atom) at h; hs is the saturation coverage. Hydrogen desorbs by first order, dθ/du = −kθ, or alternatively by second order, dθ/du = −k2·θ². Here u is the time since the start of the interval or dose. For first-order desorption, x = exp(−kt) is the fraction of hydrogen surviving an interval.

A short dose fills a fraction f of the vacant capacity. In a single-site picture, a site empties at rate k and, if empty, is filled with probability f at each dose, so fillings are on average 1/(1 − x) + (1 − f)/f cycles apart. During a dose of finite length, adsorption adds hydrogen at rate a(hs − θ), with rate constant a, while first-order desorption continues.
-/

open Real

namespace SurfaceHydrogenCoverageInPulsedSilicon

/-- The coverage θ(u) = h·exp(−ku) satisfies the first-order desorption law dθ/du = −kθ. -/
theorem exponential_coverage_solves_first_order_desorption (h k u : ℝ) (hh : 0 < h) (hk : 0 < k) (hu : 0 < u) :
    deriv (fun u ↦ h * exp ((-k) * u)) u = (-k) * h * exp ((-k) * u) := by
  have hder : HasDerivAt (fun u ↦ h * exp ((-k) * u)) _ u :=
    ((hasDerivAt_id' _).const_mul (-k)).exp.const_mul h
  rw [hder.deriv]
  ring

/-- The coverage θ(u) = h/(1 + k2·h·u) satisfies the second-order desorption law dθ/du = −k2·θ². -/
theorem hyperbolic_coverage_solves_second_order_desorption (h u k2 : ℝ) (hh : 0 < h) (hu : 0 < u) (hk2 : 0 < k2) :
    deriv (fun u ↦ h / (1 + k2 * h * u)) u = (-k2) * (h / (1 + k2 * h * u)) ^ 2 := by
  have hder : HasDerivAt (fun u ↦ h / (1 + k2 * h * u)) _ u :=
    (hasDerivAt_const _ h).fun_div (((hasDerivAt_id' _).const_mul (k2 * h)).const_add 1) (by positivity)
  rw [hder.deriv]
  field_simp
  ring

/-- The end-of-dose coverage h = f·hs/(1 − (1 − f)x) satisfies the steady-state condition hx + f(hs − hx) = h: decay by the factor x, followed by filling a fraction f of the vacant capacity, restores it. -/
theorem partial_dose_coverage_satisfies_steady_state (hs x f : ℝ) (hhs : 0 < hs) (hx : 0 < x) (hf : 0 < f) (hne : 1 - (1 - f) * x ≠ 0) :
    f * hs / (1 - (1 - f) * x) * x + f * (hs - x * f * hs / (1 - (1 - f) * x)) = f * hs / (1 - (1 - f) * x) := by
  field_simp
  ring

/-- The reciprocal of 1/(1 − x) + (1 − f)/f, the mean number of cycles between fillings of a site, equals f(1 − x)/(1 − (1 − f)x). -/
theorem reciprocal_mean_waiting_time_for_partial_doses (x f : ℝ) (hx : 0 < x) (hf : 0 < f) (hne : 1 / (1 - x) + (1 - f) / f ≠ 0)
    (hne1 : 1 - x ≠ 0) (hne2 : 1 - (1 - f) * x ≠ 0) :
    1 / (1 / (1 - x) + (1 - f) / f) = f * (1 - x) / (1 - (1 - f) * x) := by
  field_simp
  ring

/-- With θ* = a·hs/(a + k), the coverage θ(u) = θ* + (hx − θ*)·exp(−(a + k)u) satisfies dθ/du = a·hs − (a + k)θ, the rate equation for simultaneous adsorption and first-order desorption during a dose. -/
theorem coverage_during_dose_solves_adsorption_desorption_equation (h k u a hs x : ℝ) (hh : 0 < h) (hk : 0 < k) (hu : 0 < u) (ha : 0 < a) (hhs : 0 < hs)
    (hx : 0 < x) :
    deriv (fun u ↦ a * hs / (a + k) + (h * x - a * hs / (a + k)) * exp ((-(a + k)) * u)) u = a * hs - (a + k) * (a * hs / (a + k) + (h * x - a * hs / (a + k)) * exp ((-(a + k)) * u)) := by
  have hder : HasDerivAt (fun u ↦ a * hs / (a + k) + (h * x - a * hs / (a + k)) * exp ((-(a + k)) * u)) _ u :=
    (((hasDerivAt_id' _).const_mul (-(a + k))).exp.const_mul (h * x - a * hs / (a + k))).const_add (a * hs / (a + k))
  rw [hder.deriv]
  field_simp
  ring

end SurfaceHydrogenCoverageInPulsedSilicon
